import Mathlib

/-!
# Ga loss, Al fraction and RHEED period in AlGaN growth

An AlGaN film grows by plasma-assisted molecular beam epitaxy with active nitrogen in excess. Every incident Al or Ga atom sticks on arrival, Al never leaves again, and Ga leaves for the vacuum at a net rate. No metal accumulates on the surface. A is the incident Al flux, G the incident Ga flux and L the net Ga loss rate, all in atoms per area and time. The film then gains cations at the rate A + G − L, and the fraction of cation sites that hold Al is A / (A + G − L). The number of cation sites per area in one bilayer is n, and p is the period of the RHEED intensity oscillations, with one oscillation per bilayer. The cation rate is then n / p, and the Ga loss rate obtained from the period is A + G − n / p.
-/

open Real

namespace GaLossAlFractionAndRheed

/-- At fixed Al and Ga fluxes, the derivative of the Al fraction with respect to the Ga loss rate is the square of the Al fraction divided by the Al flux. -/
theorem deriv_al_fraction_wrt_ga_loss (A G L : ℝ) (hA : 0 < A) (hG : 0 < G) (hL : 0 < L) (hne : A + G - L ≠ 0) :
    deriv (fun L ↦ A / (A + G - L)) L = (A / (A + G - L)) ^ 2 / A := by
  have hder : HasDerivAt (fun L ↦ A / (A + G - L)) _ L :=
    (hasDerivAt_const _ A).fun_div ((hasDerivAt_id' _).const_sub (A + G)) hne
  rw [hder.deriv]
  field_simp
  ring

/-- At fixed fluxes and site density, the derivative of the Ga loss rate A + G − n / p with respect to the RHEED period is the site density divided by the square of the period. -/
theorem deriv_ga_loss_wrt_rheed_period (A G n p : ℝ) (hA : 0 < A) (hG : 0 < G) (hn : 0 < n) (hp : 0 < p) :
    deriv (fun p ↦ A + G - n / p) p = n / p ^ 2 := by
  have hder : HasDerivAt (fun p ↦ A + G - n / p) _ p :=
    ((hasDerivAt_const _ n).fun_div (hasDerivAt_id' _) (by positivity)).const_sub (A + G)
  rw [hder.deriv]
  ring

end GaLossAlFractionAndRheed
